import Mathlib

/-!
# Riccati identity and explicit form of a Bargmann potential

Two particles of reduced mass μ interact through a central potential U(r). With V = 2μU/ħ², the s-wave radial equation is −u″ + V u = k²u. A Bargmann potential with Jost function (k − iα)/(k + iβ), where β > 0 and β > α, is built from V = 0 by one Darboux transformation. This uses the free solution w = exp(βr) + g·exp(−βr) at k² = −β² and gives V = −2W′, where W = w′/w and primes denote d/dr.

In the theorems, r is the separation, al is α and be is β (both inverse lengths), gg is g = (β + α)/(β − α), and ta is τ = 1 + g·exp(−2βr). Wr is W(r) = β(1 − g·exp(−2βr))/τ, and Vr is the explicit expression −8β²g·exp(−2βr)/τ² for V(r). Both theorems assume r > 0, β > 0, β ≠ α and τ ≠ 0.
-/

open Real

namespace RiccatiIdentityAndExplicitFormOf

/-- The logarithmic derivative W(r) = β(1 − g·exp(−2βr))/τ satisfies the Riccati equation W′ + W² = β². -/
theorem log_derivative_satisfies_riccati_equation (r be al gg ta Wr : ℝ) (hr : 0 < r) (hbe : 0 < be) (hne : be - al ≠ 0) (hne1 : ta ≠ 0)
    (hne2 : 1 + (be + al) / (be - al) * exp ((-2) * be * r) ≠ 0)
    (egg : gg = (be + al) / (be - al)) (eta : ta = 1 + gg * exp ((-2) * be * r))
    (eWr : Wr = be * (1 - gg * exp ((-2) * be * r)) / ta) :
    deriv (fun r ↦ be * (1 - (be + al) / (be - al) * exp ((-2) * be * r)) / (1 + (be + al) / (be - al) * exp ((-2) * be * r))) r + Wr ^ 2 = be ^ 2 := by
  subst eWr eta egg
  have hder : HasDerivAt (fun r ↦ be * (1 - (be + al) / (be - al) * exp ((-2) * be * r)) / (1 + (be + al) / (be - al) * exp ((-2) * be * r))) _ r :=
    (((((hasDerivAt_id' _).const_mul ((-2) * be)).exp.const_mul ((be + al) / (be - al))).const_sub 1).const_mul be).fun_div ((((hasDerivAt_id' _).const_mul ((-2) * be)).exp.const_mul ((be + al) / (be - al))).const_add 1) hne2
  rw [hder.deriv]
  grind

/-- The Darboux-transformed potential −2W′(r) equals −8β²g·exp(−2βr)/(1 + g·exp(−2βr))². -/
theorem darboux_potential_explicit_form (r be al gg ta Vr : ℝ) (hr : 0 < r) (hbe : 0 < be) (hne : be - al ≠ 0)
    (hne1 : ta ^ 2 ≠ 0) (hne2 : 1 + (be + al) / (be - al) * exp ((-2) * be * r) ≠ 0)
    (egg : gg = (be + al) / (be - al)) (eta : ta = 1 + gg * exp ((-2) * be * r))
    (eVr : Vr = (-8) * be ^ 2 * gg * exp ((-2) * be * r) / ta ^ 2) :
    (-2) * deriv (fun r ↦ be * (1 - (be + al) / (be - al) * exp ((-2) * be * r)) / (1 + (be + al) / (be - al) * exp ((-2) * be * r))) r = Vr := by
  subst eVr eta egg
  have hder : HasDerivAt (fun r ↦ be * (1 - (be + al) / (be - al) * exp ((-2) * be * r)) / (1 + (be + al) / (be - al) * exp ((-2) * be * r))) _ r :=
    (((((hasDerivAt_id' _).const_mul ((-2) * be)).exp.const_mul ((be + al) / (be - al))).const_sub 1).const_mul be).fun_div ((((hasDerivAt_id' _).const_mul ((-2) * be)).exp.const_mul ((be + al) / (be - al))).const_add 1) hne2
  rw [hder.deriv]
  ring

end RiccatiIdentityAndExplicitFormOf
